import Mathlib

/-!
# Boundary conditions for one thermal harmonic in a cooled lid

A flat lid of thickness t and constant, isotropic conductivity kk conducts heat in a steady state. It is unbounded in the lateral direction x, and y is the depth below its heated face. At y = 0 a heat flux cos(s·x) of unit amplitude and wavenumber s enters the lid. At y = t heat leaves to a coolant with a uniform heat transfer coefficient h, and g = h/kk. The temperature rise above the coolant is Y(y)·cos(s·x), with the amplitude

Y(y) = (s·cosh(s(t − y)) + g·sinh(s(t − y))) / (kk·s·(s·sinh(s·t) + g·cosh(s·t))).

The theorems evaluate the derivative of Y with respect to y at the two faces, for positive s, t, g and kk.
-/

open Real

namespace BoundaryConditionsForOneThermalHarmonic

/-- At the heated face y = 0, the amplitude −kk·dY/dy of the conductive heat flux in the y direction equals 1. -/
theorem flux_amplitude_at_heated_face_eq_one (s t g kk : ℝ) (hs : 0 < s) (ht : 0 < t) (hg : 0 < g) (hkk : 0 < kk) :
    (-kk) * deriv (fun y ↦ (s * cosh (s * (t - y)) + g * sinh (s * (t - y))) / (kk * s * (s * sinh (s * t) + g * cosh (s * t)))) 0 = 1 := by
  have hder : HasDerivAt (fun y ↦ (s * cosh (s * (t - y)) + g * sinh (s * (t - y))) / (kk * s * (s * sinh (s * t) + g * cosh (s * t)))) _ 0 :=
    (((((hasDerivAt_id' _).const_sub t).const_mul s).cosh.const_mul s).fun_add ((((hasDerivAt_id' _).const_sub t).const_mul s).sinh.const_mul g)).div_const (kk * s * (s * sinh (s * t) + g * cosh (s * t)))
  rw [hder.deriv]
  field_simp
  ring

/-- At the cooled face y = t, the amplitude −kk·dY/dy of the conductive heat flux in the y direction equals the heat transfer coefficient kk·g times the temperature amplitude Y(t). -/
theorem flux_amplitude_at_cooled_face_eq_transfer_coefficient_mul_amplitude (s t g kk : ℝ) (hs : 0 < s) (ht : 0 < t) (hg : 0 < g) (hkk : 0 < kk) :
    (-kk) * deriv (fun y ↦ (s * cosh (s * (t - y)) + g * sinh (s * (t - y))) / (kk * s * (s * sinh (s * t) + g * cosh (s * t)))) t = kk * g * ((s * cosh (s * (t - t)) + g * sinh (s * (t - t))) / (kk * s * (s * sinh (s * t) + g * cosh (s * t)))) := by
  have hder : HasDerivAt (fun y ↦ (s * cosh (s * (t - y)) + g * sinh (s * (t - y))) / (kk * s * (s * sinh (s * t) + g * cosh (s * t)))) _ t :=
    (((((hasDerivAt_id' _).const_sub t).const_mul s).cosh.const_mul s).fun_add ((((hasDerivAt_id' _).const_sub t).const_mul s).sinh.const_mul g)).div_const (kk * s * (s * sinh (s * t) + g * cosh (s * t)))
  rw [hder.deriv]
  simp
  ring

end BoundaryConditionsForOneThermalHarmonic
